import Mathlib

/-!
# Temperature sensitivity of the desorption energy and attempt frequency inferred from two runs

Two identical samples of chlorinated GaN desorb at constant temperatures p and q, with p ≠ q. Sites empty independently by first-order kinetics, with one temperature-independent attempt frequency ν (in s⁻¹) and Gaussian energies of mean Eₘ and spread much larger than the thermal energy. The symbols m and n are the natural logarithms of the half-completion times (in seconds) at p and q respectively; p, q, m and n are taken as positive.

Let k be Boltzmann's constant, γ Euler's constant and λ = ln ν + γ. Approximating the removed fraction by a normal distribution function of log time gives Eₘ = kp(m + λ) = kq(n + λ), so

Eₘ/k = pq(m − n)/(q − p),
λ = (pm − qn)/(q − p).

The theorems differentiate these two expressions, giving the coefficients that carry temperature errors into Eₘ/k and λ to first order.
-/

open Real

namespace TemperatureSensitivityOfTheDesorptionEnergy

/-- At fixed q, m and n, the derivative of the inferred Eₘ/k = pq(m − n)/(q − p) with respect to the first temperature p equals Eₘ/k times q/[p(q − p)]. -/
theorem mean_energy_deriv_first_temperature (p q m n : ℝ) (hp : 0 < p) (hq : 0 < q) (hm : 0 < m) (hn : 0 < n) (hne : q - p ≠ 0)
    (hne1 : p * (q - p) ≠ 0) :
    deriv (fun p ↦ p * q * (m - n) / (q - p)) p = p * q * (m - n) / (q - p) * q / (p * (q - p)) := by
  have hder : HasDerivAt (fun p ↦ p * q * (m - n) / (q - p)) _ p :=
    (((hasDerivAt_id' _).mul_const q).mul_const (m - n)).fun_div ((hasDerivAt_id' _).const_sub q) hne
  rw [hder.deriv]
  field_simp
  ring

/-- At fixed p, m and n, the derivative of the inferred Eₘ/k = pq(m − n)/(q − p) with respect to the second temperature q equals Eₘ/k times −p/[q(q − p)]. -/
theorem mean_energy_deriv_second_temperature (p q m n : ℝ) (hp : 0 < p) (hq : 0 < q) (hm : 0 < m) (hn : 0 < n) (hne : q - p ≠ 0)
    (hne1 : q * (q - p) ≠ 0) :
    deriv (fun q ↦ p * q * (m - n) / (q - p)) q = (-p) * q * (m - n) / (q - p) * p / (q * (q - p)) := by
  have hder : HasDerivAt (fun q ↦ p * q * (m - n) / (q - p)) _ q :=
    (((hasDerivAt_id' _).const_mul p).mul_const (m - n)).fun_div ((hasDerivAt_id' _).sub_const p) hne
  rw [hder.deriv]
  field_simp
  ring

/-- At fixed q, m and n, the derivative of the inferred λ = ln ν + γ = (pm − qn)/(q − p) with respect to the first temperature p equals q(m − n)/(q − p)². -/
theorem log_attempt_frequency_deriv_first_temperature (p q m n : ℝ) (hp : 0 < p) (hq : 0 < q) (hm : 0 < m) (hn : 0 < n) (hne : q - p ≠ 0)
    (hne1 : (q - p) ^ 2 ≠ 0) :
    deriv (fun p ↦ (p * m - q * n) / (q - p)) p = q * (m - n) / (q - p) ^ 2 := by
  have hder : HasDerivAt (fun p ↦ (p * m - q * n) / (q - p)) _ p :=
    (((hasDerivAt_id' _).mul_const m).sub_const (q * n)).fun_div ((hasDerivAt_id' _).const_sub q) hne
  rw [hder.deriv]
  ring

/-- At fixed p, m and n, the derivative of the inferred λ = ln ν + γ = (pm − qn)/(q − p) with respect to the second temperature q equals −p(m − n)/(q − p)². -/
theorem log_attempt_frequency_deriv_second_temperature (p q m n : ℝ) (hp : 0 < p) (hq : 0 < q) (hm : 0 < m) (hn : 0 < n) (hne : q - p ≠ 0)
    (hne1 : (q - p) ^ 2 ≠ 0) :
    deriv (fun q ↦ (p * m - q * n) / (q - p)) q = (-p) * (m - n) / (q - p) ^ 2 := by
  have hder : HasDerivAt (fun q ↦ (p * m - q * n) / (q - p)) _ q :=
    (((hasDerivAt_id' _).mul_const n).const_sub (p * m)).fun_div ((hasDerivAt_id' _).sub_const p) hne
  rw [hder.deriv]
  ring

end TemperatureSensitivityOfTheDesorptionEnergy
